import Mathlib

/-!
# Dissociative adsorption of water with paired or separated fragments

Water dissociates on a surface with equally many cation and oxygen sites, leaving OH on a cation and H on an oxygen. The surface is in equilibrium with ideal water vapour at fixed temperature. The coverage is the number of OH per cation site, equal to the number of H per oxygen site.

In the paired case each H stays on the partner site of its OH, and the coverage is y/(1 + y). In the separated case OH and H are distributed independently over a large surface, and the coverage is √y/(1 + √y).

Here y = K p, where p is the water pressure and K p is the statistical weight of one dissociated molecule on given sites. K includes the binding between OH and H in the paired case and no such binding in the separated case. Where both cases have the same K, x = √(K p).
-/

open Real

namespace DissociativeAdsorptionOfWaterWithPaired

/-- For six site pairs with grand partition function Ξ = (1 + y)^6, the derivative y · d ln Ξ/dy divided by the number of pairs equals the paired coverage y/(1 + y). -/
theorem paired_coverage_from_six_pair_partition_function (y : ℝ) (hy : 0 < y) :
    y * deriv (fun y ↦ log ((1 + y) ^ 6)) y / 6 = y / (1 + y) := by
  have hder : HasDerivAt (fun y ↦ log ((1 + y) ^ 6)) _ y :=
    (((hasDerivAt_id' _).const_add 1).fun_pow 6).log (by positivity)
  rw [hder.deriv]
  field_simp
  ring

/-- The coverage for mobile protons with pair-binding factor b, (√y + b y)/(1 + 2√y + b y), equals the separated coverage √y/(1 + √y) when b = 1. -/
theorem mobile_proton_coverage_without_binding (y : ℝ) (hy : 0 < y) :
    (√y + 1 * y) / (1 + 2 * √y + 1 * y) = √y / (1 + √y) := by
  grind

/-- The logarithmic slope of the paired coverage, d ln θ/d ln y, equals 1 − θ, where θ = y/(1 + y). -/
theorem paired_isotherm_logarithmic_slope (y : ℝ) (hy : 0 < y) :
    y * deriv (fun y ↦ log (y / (1 + y))) y = 1 - y / (1 + y) := by
  have hder : HasDerivAt (fun y ↦ log (y / (1 + y))) _ y :=
    ((hasDerivAt_id' _).fun_div ((hasDerivAt_id' _).const_add 1) (by positivity)).log (by positivity)
  rw [hder.deriv]
  field_simp

/-- The logarithmic slope of the separated coverage, d ln θ/d ln y, equals (1 − θ)/2, where θ = √y/(1 + √y). -/
theorem separated_isotherm_logarithmic_slope (y : ℝ) (hy : 0 < y) :
    y * deriv (fun y ↦ log (√y / (1 + √y))) y = (1 - √y / (1 + √y)) / 2 := by
  have hder : HasDerivAt (fun y ↦ log (√y / (1 + √y))) _ y :=
    (((hasDerivAt_id' _).sqrt (by positivity)).fun_div (((hasDerivAt_id' _).sqrt (by positivity)).const_add 1) (by positivity)).log (by positivity)
  rw [hder.deriv]
  grind

/-- At equal constants K, the separated coverage minus the paired coverage equals x(1 − x)/((1 + x)(1 + x²)). -/
theorem separated_minus_paired_coverage (x : ℝ) (hx : 0 < x) :
    x / (1 + x) - x ^ 2 / (1 + x ^ 2) = x * (1 - x) / ((1 + x) * (1 + x ^ 2)) := by
  field_simp
  ring

end DissociativeAdsorptionOfWaterWithPaired
